import Mathlib

/-!
# Lateral field and excess voltage in a transistor with a lightly doped drain

In a saturated n-channel model transistor, yy is the distance towards the drain from the point where the electrons reach saturation velocity, and Esv is the lateral field there. For a field uniform over the channel depth, Gauss's law gives U″ = U/lv² for the potential U, where lv is the characteristic length of the field's rise. With U(0) = 0, the solution is U = lv·Esv·sinh(yy/lv). The field dU/dyy peaks at the value Emv at the junction with a uniformly doped, incompletely depleted drain extension, whose mobile charge and flux through the oxide are neglected. For Emv ≫ Esv, the drain voltage in excess of saturation is V = lv·Emv + av·Emv², the sum of the channel's and the extension's shares. Here av = ε/(2qN), with ε the semiconductor's permittivity, q the elementary charge and N the extension's donor density. All five variables are positive.
-/

open Real

namespace LateralFieldAndExcessVoltageIn

/-- The lateral field in the channel, the derivative of the potential lv·Esv·sinh(yy/lv) with respect to the position yy, equals Esv·cosh(yy/lv). -/
theorem channel_potential_derivative_eq_cosh_field (yy lv Esv : ℝ) (hyy : 0 < yy) (hlv : 0 < lv) (hEsv : 0 < Esv) :
    deriv (fun yy ↦ lv * Esv * sinh (yy / lv)) yy = Esv * cosh (yy / lv) := by
  have hder : HasDerivAt (fun yy ↦ lv * Esv * sinh (yy / lv)) _ yy :=
    ((hasDerivAt_id' _).div_const lv).sinh.const_mul (lv * Esv)
  rw [hder.deriv]
  field_simp

/-- At fixed lv and av, the derivative of the excess voltage lv·Emv + av·Emv² with respect to the peak field Emv is the length lv + 2·av·Emv. -/
theorem excess_voltage_derivative_wrt_peak_field (lv av Emv : ℝ) (hlv : 0 < lv) (hav : 0 < av) (hEmv : 0 < Emv) :
    deriv (fun Emv ↦ lv * Emv + av * Emv ^ 2) Emv = lv + 2 * av * Emv := by
  have hder : HasDerivAt (fun Emv ↦ lv * Emv + av * Emv ^ 2) _ Emv :=
    ((hasDerivAt_id' _).const_mul lv).fun_add (((hasDerivAt_id' _).fun_pow 2).const_mul av)
  rw [hder.deriv]
  ring

end LateralFieldAndExcessVoltageIn
